import Mathlib

/-!
# Mass change in the conversion of one solid oxide into another by a gas

A gas converts a solid oxide layer of fixed area into another oxide. Each oxide has one kind of cation with one oxidation number, and oxygen has oxidation number −2. All oxygen of the converted layer stays in the solid, the gas adds none, and only the new oxide remains in place of the converted material.

The mass of an oxygen atom is o. The old cation has mass m1 and oxidation number z, the new one mass m2 and oxidation number w. Written with one cation each, the formula units contain z/2 and w/2 oxygen atoms. The cation mass per unit of oxidation number is q = m1/z in the old oxide and p = m2/w in the new one. The old solid has mass density g and is consumed to a depth L, measured in the old solid. The mass of new solid divided by the mass of old solid it replaces is r.
-/

open Real

namespace MassChangeInTheConversionOf

/-- With z/w one-cation formula units of new oxide formed per one-cation formula unit of old oxide, the ratio of new to old solid mass equals the ratio of the oxide masses per oxygen atom. -/
theorem mass_ratio_eq_ratio_of_masses_per_oxygen (o z w m1 m2 : ℝ) (ho : 0 < o) (hz : 0 < z) (hw : 0 < w) (hm1 : 0 < m1) (hm2 : 0 < m2) :
    z * (m2 + w * o / 2) / (w * (m1 + z * o / 2)) = (o + 2 * m2 / w) / (o + 2 * m1 / z) := by
  field_simp
  ring

/-- The relative mass change of the converted layer is twice the difference p − q in cation mass per unit of oxidation number, divided by the mass of the old oxide per oxygen atom. -/
theorem relative_mass_change_eq_cation_difference (o p q : ℝ) (ho : 0 < o) (hp : 0 < p) (hq : 0 < q) :
    (o + 2 * p) / (o + 2 * q) - 1 = 2 * (p - q) / (o + 2 * q) := by
  field_simp
  ring

/-- The mass per area of old solid consumed, times r − 1, equals the mass per area of new solid formed, times 1 − 1/r. -/
theorem mass_change_from_old_layer_eq_from_new_layer (L r g : ℝ) (hL : 0 < L) (hr : 0 < r) (hg : 0 < g) :
    g * L * (r - 1) = r * g * L * (1 - 1 / r) := by
  field_simp

end MassChangeInTheConversionOf
